import Mathlib

/-!
# Dopant diffusion through interstitials and vacancies: the diffusivity ratio

A dopant in silicon diffuses by pairing with interstitials and vacancies. The pairs are dilute and in local equilibrium, and the defect concentrations and the electron density are uniform across the dopant profile. A perturbed anneal is compared with a reference anneal at the same temperature and electron density, in which both defects have their equilibrium concentrations. The product of the interstitial and vacancy concentrations is the same in both anneals.

Here f is the fraction of the reference diffusivity carried by interstitials, s is the interstitial concentration divided by its equilibrium value, and u is the natural logarithm of this same quantity, so that s = exp u. The vacancy concentration divided by its equilibrium value is then 1/s = exp(−u). The ratio of the perturbed to the reference diffusivity is f·s + (1 − f)/s.
-/

open Real

namespace DopantDiffusionThroughInterstitialsAndVacancies

/-- The diffusivity ratio, written with the logarithm u of the interstitial supersaturation, equals cosh u + (2f − 1) sinh u. -/
theorem diffusivity_ratio_eq_cosh_add_sinh (f u : ℝ) (hf : 0 < f) :
    f * exp u + (1 - f) * exp (-u) = cosh u + (2 * f - 1) * sinh u := by
  simp only [Real.sinh_eq, Real.cosh_eq, Real.tanh_eq_sinh_div_cosh]
  field_simp
  ring

/-- The diffusivity ratio minus one equals the product of s − 1 and f·s − (1 − f), divided by the interstitial supersaturation s. -/
theorem diffusivity_ratio_sub_one_factored (f s : ℝ) (hf : 0 < f) (hs : 0 < s) :
    f * s + (1 - f) / s - 1 = (s - 1) * (f * s - (1 - f)) / s := by
  field_simp
  ring

end DopantDiffusionThroughInterstitialsAndVacancies
